import Mathlib

/-!
# Diffusion of an adatom through fcc and hcp hollows

An adatom hops independently between fcc and hcp hollows on Al(111). Each hollow has three neighbours of the other kind. kf and kh are the constant rates per neighbour out of fcc and hcp hollows; a is the distance between adjacent hollows of the same kind. The equilibrium occupations are pf = kh/(kf+kh) and ph = kf/(kf+kh). The mean square displacement ⟨r²⟩ grows at a² times the occupation-weighted rate per neighbour. At long times t, ⟨r²⟩ = 4Dt, with diffusion coefficient D = a²·kf·kh/[2(kf+kh)]. Weighting both rates by 1/2 instead gives the wrong coefficient Dw = a²(kf+kh)/8. P is the fcc occupation at time t, starting from 1/2. For Arrhenius rates with a common constant prefactor, set to 1, b is 1/(k_B·T) at temperature T, and x and y are the barriers out of fcc and hcp hollows, respectively.
-/

open Real

namespace DiffusionOfAnAdatomThroughFcc

/-- The wrong coefficient Dw minus a²·kh/2, the bound on the diffusion coefficient obtained by counting hops, equals a²(kf − 3kh)/8. -/
theorem wrong_coefficient_minus_hop_count_bound (kf kh a Dw : ℝ) (hkf : 0 < kf) (hkh : 0 < kh) (ha : 0 < a)
    (eDw : Dw = a ^ 2 * (kf + kh) / 8) :
    Dw - a ^ 2 * kh / 2 = a ^ 2 * (kf - 3 * kh) / 8 := by
  subst eDw
  ring

/-- With the equilibrium occupations, one quarter of the slope a²(kf·pf + kh·ph) of the mean square displacement equals D = a²·kf·kh/[2(kf + kh)]. -/
theorem equilibrium_weighted_rates_give_diffusion_coefficient (kf kh a D pf ph : ℝ) (hkf : 0 < kf) (hkh : 0 < kh) (ha : 0 < a)
    (eD : D = a ^ 2 * kf * kh / (2 * (kf + kh))) (epf : pf = kh / (kf + kh))
    (eph : ph = kf / (kf + kh)) :
    a ^ 2 * (kf * pf + kh * ph) / 4 = D := by
  subst eph epf eD
  field_simp
  ring

/-- The fcc occupation P = pf + (1/2 − pf)·exp[−3(kf + kh)t] satisfies the rate equation dP/dt = −3kf·P + 3kh·(1 − P) for t > 0. -/
theorem relaxing_fcc_occupation_satisfies_rate_equation (kf kh t pf P : ℝ) (hkf : 0 < kf) (hkh : 0 < kh) (ht : 0 < t) (epf : pf = kh / (kf + kh))
    (eP : P = pf + (1 / 2 - pf) * exp ((-3) * (kf + kh) * t)) :
    deriv (fun t ↦ kh / (kf + kh) + (1 / 2 - kh / (kf + kh)) * exp ((-3) * (kf + kh) * t)) t = (-3) * kf * P + 3 * kh * (1 - P) := by
  subst eP epf
  have hder : HasDerivAt (fun t ↦ kh / (kf + kh) + (1 / 2 - kh / (kf + kh)) * exp ((-3) * (kf + kh) * t)) _ t :=
    (((hasDerivAt_id' _).const_mul ((-3) * (kf + kh))).exp.const_mul (1 / 2 - kh / (kf + kh))).const_add (kh / (kf + kh))
  rw [hder.deriv]
  field_simp
  ring

/-- The ratio of the wrong to the correct diffusion coefficient is Dw/D = 1 + (kf − kh)²/(4·kf·kh). -/
theorem ratio_of_wrong_to_correct_coefficient (kf kh a D Dw : ℝ) (hkf : 0 < kf) (hkh : 0 < kh) (ha : 0 < a)
    (eD : D = a ^ 2 * kf * kh / (2 * (kf + kh))) (eDw : Dw = a ^ 2 * (kf + kh) / 8) :
    Dw / D = 1 + (kf - kh) ^ 2 / (4 * kf * kh) := by
  subst eDw eD
  field_simp
  ring

/-- For the rates kf = exp(−bx) and kh = exp(−by), the effective activation energy −d(ln Dw)/db of the wrong coefficient is a weighted mean of the two barriers. The fcc barrier x has the weight kf/(kf + kh), and the hcp barrier y has the weight kh/(kf + kh). -/
theorem effective_activation_energy_of_wrong_coefficient (a b x y : ℝ) (ha : 0 < a) (hb : 0 < b) (hx : 0 < x) (hy : 0 < y) :
    -deriv (fun b ↦ log (a ^ 2 * (exp ((-b) * x) + exp ((-b) * y)) / 8)) b = exp ((-b) * x) / (exp ((-b) * x) + exp ((-b) * y)) * x + exp ((-b) * y) / (exp ((-b) * x) + exp ((-b) * y)) * y := by
  have hder : HasDerivAt (fun b ↦ log (a ^ 2 * (exp ((-b) * x) + exp ((-b) * y)) / 8)) _ b :=
    (((((hasDerivAt_id' _).fun_neg.mul_const x).exp.fun_add ((hasDerivAt_id' _).fun_neg.mul_const y).exp).const_mul (a ^ 2)).div_const 8).log (by positivity)
  rw [hder.deriv]
  field_simp
  ring

end DiffusionOfAnAdatomThroughFcc
